import Mathlib

/-!
# Bond constraints in a network with onefold atoms

In a covalent network with fixed bond lengths and bond angles, every atom has one to four bonds. y1, y2, y3 and y4 are the fractions of all atoms with one, two, three and four bonds, and rb is the mean number of bonds per atom, onefold atoms included. An atom with r bonds contributes r/2 stretching constraints. For r ≥ 2, with bonds not all on one line, it also contributes 2r − 3 bending constraints. A onefold atom has no bond angle and so no bending constraint; extending 2r − 3 to r = 1 would wrongly give it −1. The mean-field rigidity threshold is at three constraints per atom, which corresponds to a mean coordination of 12/5 − 2·y1/5. When onefold atoms are removed, each is taken to be bonded to an atom that stays in the network.
-/

open Real

namespace BondConstraintsInANetworkWith

/-- With no bending constraint at onefold atoms, the number of constraints per atom is 5/2 times the mean coordination, minus 3, plus the fraction of onefold atoms. -/
theorem constraints_per_atom_with_zero_onefold_bending (y1 y3 y4 y2 rb : ℝ) (hy1 : 0 < y1) (hy3 : 0 < y3) (hy4 : 0 < y4)
    (ey2 : y2 = 1 - y1 - y3 - y4) (erb : rb = y1 + 2 * y2 + 3 * y3 + 4 * y4) :
    y1 / 2 + y2 * (1 + 1) + y3 * (3 / 2 + 3) + y4 * (2 + 5) = 5 * rb / 2 - 3 + y1 := by
  subst erb ey2
  ring

/-- If onefold atoms are wrongly assigned −1 bending constraint each, the count per atom becomes 5/2 times the mean coordination, minus 3, with no separate term for the onefold fraction. -/
theorem miscounted_constraints_per_atom_with_negative_onefold_bending (y1 y3 y4 y2 rb : ℝ) (hy1 : 0 < y1) (hy3 : 0 < y3) (hy4 : 0 < y4)
    (ey2 : y2 = 1 - y1 - y3 - y4) (erb : rb = y1 + 2 * y2 + 3 * y3 + 4 * y4) :
    y1 * (1 / 2 - 1) + y2 * (1 + 1) + y3 * (3 / 2 + 3) + y4 * (2 + 5) = 5 * rb / 2 - 3 := by
  subst erb ey2
  ring

/-- At a mean coordination of 12/5 − 2·y1/5, taking away two bond ends for each onefold atom leaves 12/5 times the remaining fraction of atoms, 1 − y1. -/
theorem bond_ends_left_after_removing_onefold_atoms_at_threshold (y1 : ℝ) (hy1 : 0 < y1) :
    12 / 5 - 2 * y1 / 5 - 2 * y1 = 12 / 5 * (1 - y1) := by
  ring

end BondConstraintsInANetworkWith
